import Mathlib

/-!
# Gaussian model of a Sn⁷⁺ transition array near a wavelength band

The emission of a Sn⁷⁺ transition array is modelled as a Gaussian in wavelength with mean L and standard deviation s. The density g is the emitted energy per unit wavelength divided by the total energy of the array. In the first theorem, x is the wavelength at which g is taken.

The second theorem concerns a wavelength band whose centre lies below L by the offset d. There x is the distance in wavelength from the band centre, and p is the sum of the densities at the two wavelengths that lie this distance above and below the centre. p enters in its closed form with the hyperbolic cosine.
-/

open Real

namespace GaussianModelOfASnTransition

/-- At a fixed wavelength x, the derivative of the Gaussian density with respect to its standard deviation s is (g/s)·((x − L)²/s² − 1). -/
theorem deriv_gaussian_density_wrt_standard_deviation (x L s g : ℝ) (hx : 0 < x) (hL : 0 < L) (hs : 0 < s)
    (eg : g = exp ((-(x - L) ^ 2) / (2 * s ^ 2)) / (s * √(2 * π))) :
    deriv (fun s ↦ exp ((-(x - L) ^ 2) / (2 * s ^ 2)) / (s * √(2 * π))) s = g / s * ((x - L) ^ 2 / s ^ 2 - 1) := by
  subst eg
  have hder : HasDerivAt (fun s ↦ exp ((-(x - L) ^ 2) / (2 * s ^ 2)) / (s * √(2 * π))) _ s :=
    ((hasDerivAt_const _ (-(x - L) ^ 2)).fun_div (((hasDerivAt_id' _).fun_pow 2).const_mul 2) (by positivity)).exp.fun_div ((hasDerivAt_id' _).mul_const (√(2 * π))) (by positivity)
  rw [hder.deriv]
  field_simp
  ring

/-- The derivative of the combined density p with respect to the distance x from the band centre is (p/s²)·(d·tanh(d·x/s²) − x). -/
theorem deriv_paired_density_wrt_distance_from_band_centre (x d s p : ℝ) (hx : 0 < x) (hd : 0 < d) (hs : 0 < s)
    (ep : p = √(2 / π) / s * exp ((-(d ^ 2 + x ^ 2)) / (2 * s ^ 2)) * cosh (d * x / s ^ 2)) :
    deriv (fun x ↦ √(2 / π) / s * exp ((-(d ^ 2 + x ^ 2)) / (2 * s ^ 2)) * cosh (d * x / s ^ 2)) x = p / s ^ 2 * (d * tanh (d * x / s ^ 2) - x) := by
  subst ep
  have hder : HasDerivAt (fun x ↦ √(2 / π) / s * exp ((-(d ^ 2 + x ^ 2)) / (2 * s ^ 2)) * cosh (d * x / s ^ 2)) _ x :=
    (((((hasDerivAt_id' _).fun_pow 2).const_add (d ^ 2)).fun_neg.div_const (2 * s ^ 2)).exp.const_mul (√(2 / π) / s)).fun_mul (((hasDerivAt_id' _).const_mul d).div_const (s ^ 2)).cosh
  rw [hder.deriv]
  simp only [Real.sinh_eq, Real.cosh_eq, Real.tanh_eq_sinh_div_cosh]
  field_simp
  ring

end GaussianModelOfASnTransition
